import Mathlib

/-!
# Overlap length of two films evaporated under a suspended bridge

Nb and then Al are evaporated at angles +q and −q from the substrate normal through two mask windows of width ws, separated by a suspended bridge of width bs. The mask's underside lies at height Hs above the substrate; its thickness is ts. The beams are collimated, atoms fly straight and stay where they land, the films have zero thickness, and the cavity walls under the mask intercept no ray.

For infinitely wide windows the films overlap over the length L = 2·Hs·tan q − bs once tan q exceeds the threshold bs/(2·Hs). Write u = 2·Hs·tan q/bs. With finite windows the overlap peaks at Lmax = (2·Hs·ws − bs·ts)/(2·Hs + ts), when this is positive, and its falling branch reaches zero at tan q = (bs + 2·ws)/(2·(Hs + ts)). The theorems take these expressions as given.
-/

open Real

namespace OverlapLengthOfTwoFilmsEvaporated

/-- Away from threshold, the local scaling exponent of the overlap length L with the bridge height, (Hs/L)·∂L/∂Hs, equals u/(u − 1). -/
theorem overlap_scaling_exponent_in_bridge_height (Hs bs q : ℝ) (hHs : 0 < Hs) (hbs : 0 < bs) (hq : 0 < q) (hne : 2 * Hs * tan q - bs ≠ 0)
    (hne1 : 2 * Hs * tan q / bs - 1 ≠ 0) :
    Hs * deriv (fun Hs ↦ 2 * Hs * tan q - bs) Hs / (2 * Hs * tan q - bs) = 2 * Hs * tan q / bs / (2 * Hs * tan q / bs - 1) := by
  have hder : HasDerivAt (fun Hs ↦ 2 * Hs * tan q - bs) _ Hs :=
    (((hasDerivAt_id' _).const_mul 2).mul_const (tan q)).sub_const bs
  rw [hder.deriv]
  field_simp

/-- Away from threshold, the local scaling exponent of the overlap length L with the bridge width, (bs/L)·∂L/∂bs, equals −1/(u − 1). -/
theorem overlap_scaling_exponent_in_bridge_width (Hs bs q : ℝ) (hHs : 0 < Hs) (hbs : 0 < bs) (hq : 0 < q) (hne : 2 * Hs * tan q - bs ≠ 0)
    (hne1 : 2 * Hs * tan q / bs - 1 ≠ 0) :
    bs * deriv (fun bs ↦ 2 * Hs * tan q - bs) bs / (2 * Hs * tan q - bs) = (-1) / (2 * Hs * tan q / bs - 1) := by
  have hder : HasDerivAt (fun bs ↦ 2 * Hs * tan q - bs) _ bs :=
    (hasDerivAt_id' _).const_sub (2 * Hs * tan q)
  rw [hder.deriv]
  field_simp

/-- The derivative of the peak overlap Lmax with respect to the mask thickness ts, taken at ts = 0, is −(bs + ws)/(2·Hs). -/
theorem peak_overlap_slope_at_zero_mask_thickness (Hs bs ws : ℝ) (hHs : 0 < Hs) (hbs : 0 < bs) (hws : 0 < ws) (hne : 2 * Hs + 0 ≠ 0) :
    deriv (fun ts ↦ (2 * Hs * ws - bs * ts) / (2 * Hs + ts)) 0 = (-(bs + ws)) / (2 * Hs) := by
  have hder : HasDerivAt (fun ts ↦ (2 * Hs * ws - bs * ts) / (2 * Hs + ts)) _ 0 :=
    (((hasDerivAt_id' _).const_mul bs).const_sub (2 * Hs * ws)).fun_div ((hasDerivAt_id' _).const_add (2 * Hs)) (by positivity)
  rw [hder.deriv]
  field_simp
  ring

/-- At the mask thickness ts = 2·Hs·ws/bs, the tangent of the angle at which the falling branch of the overlap reaches zero equals the threshold tangent bs/(2·Hs). -/
theorem closing_tangent_eq_threshold_at_critical_mask_thickness (Hs bs ws : ℝ) (hHs : 0 < Hs) (hbs : 0 < bs) (hws : 0 < ws) :
    (bs + 2 * ws) / (2 * (Hs + 2 * Hs * ws / bs)) = bs / (2 * Hs) := by
  field_simp

end OverlapLengthOfTwoFilmsEvaporated
